import Mathlib

/-!
# Ammonia leak in a ventilated enclosure with a slow gas sensor

Pure ammonia leaks at the constant volume rate Gs into a well-mixed enclosure of volume Vs. A fan removes gas at the constant total volume flow Qs, ammonia included. Temperature and pressure are constant and uniform, the gas is an ideal mixture, the make-up air is free of ammonia, and ammonia leaves only through the exhaust. The time t counts from the start of the leak, when the enclosure holds no ammonia and the sensor reads zero. ys is the volume fraction of ammonia in the enclosure at time t.

The sensor follows this fraction with a first-order response. a is the time constant of the enclosure, Vs/Qs, and b is that of the sensor, with a ≠ b. f is the sensor reading at time t divided by Gs/Qs, the long-time limit of the ammonia fraction.
-/

open Real

namespace AmmoniaLeakInAVentilatedEnclosure

/-- The ammonia fraction (Gs/Qs)·(1 − exp(−t·Qs/Vs)) satisfies the balance of the enclosure: Vs times its time derivative, plus the ammonia outflow Qs·ys, equals the leak rate Gs. -/
theorem ammonia_fraction_satisfies_volume_balance (t Vs Qs Gs ys : ℝ) (ht : 0 < t) (hVs : 0 < Vs) (hQs : 0 < Qs) (hGs : 0 < Gs)
    (eys : ys = Gs / Qs * (1 - exp ((-t) * Qs / Vs))) :
    Vs * deriv (fun t ↦ Gs / Qs * (1 - exp ((-t) * Qs / Vs))) t + Qs * ys = Gs := by
  subst eys
  have hder : HasDerivAt (fun t ↦ Gs / Qs * (1 - exp ((-t) * Qs / Vs))) _ t :=
    ((((hasDerivAt_id' _).fun_neg.mul_const Qs).div_const Vs).exp.const_sub 1).const_mul (Gs / Qs)
  rw [hder.deriv]
  field_simp
  ring

/-- The scaled reading f satisfies the first-order sensor equation: b times its time derivative, plus f itself, equals 1 − exp(−t/a), the ammonia fraction in the enclosure divided by Gs/Qs. -/
theorem scaled_reading_satisfies_sensor_equation (t a b f : ℝ) (ht : 0 < t) (ha : 0 < a) (hb : 0 < b) (hne : a - b ≠ 0)
    (ef : f = 1 - (a * exp ((-t) / a) - b * exp ((-t) / b)) / (a - b)) :
    b * deriv (fun t ↦ 1 - (a * exp ((-t) / a) - b * exp ((-t) / b)) / (a - b)) t + f = 1 - exp ((-t) / a) := by
  subst ef
  have hder : HasDerivAt (fun t ↦ 1 - (a * exp ((-t) / a) - b * exp ((-t) / b)) / (a - b)) _ t :=
    (((((hasDerivAt_id' _).fun_neg.div_const a).exp.const_mul a).fun_sub (((hasDerivAt_id' _).fun_neg.div_const b).exp.const_mul b)).div_const (a - b)).const_sub 1
  rw [hder.deriv]
  field_simp
  ring

/-- The time derivative of the scaled sensor reading is the difference of the two exponentials, exp(−t/a) − exp(−t/b), divided by the difference of the time constants, a − b. -/
theorem deriv_scaled_reading_eq_exp_difference (t a b : ℝ) (ht : 0 < t) (ha : 0 < a) (hb : 0 < b) (hne : a - b ≠ 0) :
    deriv (fun t ↦ 1 - (a * exp ((-t) / a) - b * exp ((-t) / b)) / (a - b)) t = (exp ((-t) / a) - exp ((-t) / b)) / (a - b) := by
  have hder : HasDerivAt (fun t ↦ 1 - (a * exp ((-t) / a) - b * exp ((-t) / b)) / (a - b)) _ t :=
    (((((hasDerivAt_id' _).fun_neg.div_const a).exp.const_mul a).fun_sub (((hasDerivAt_id' _).fun_neg.div_const b).exp.const_mul b)).div_const (a - b)).const_sub 1
  rw [hder.deriv]
  field_simp
  ring

end AmmoniaLeakInAVentilatedEnclosure
